import Mathlib

/-!
# Middle-band edges and amplitude of a ferroelectric domain-wall lattice

An infinite periodic array of flat, parallel domain walls in a ferroelectric is described by the free-energy density −aP²/2 + bP⁴/4 + gPₓ²/2 with a, b, g > 0. The polarization P lies parallel to the walls and moves with inertia μ, without damping. The static profile is P = √(a/b) · A · sn(z, k), where k is the elliptic modulus and z is the position x along the wall normal divided by √(g(1 + k²)/a). A2 is the squared amplitude A², and tk stands for (1 − k²)/(1 + k²).

Small oscillations about this profile obey a Lamé equation with eigenvalue E. Their squared frequency in units of a/μ is Ω² = E/(1 + k²) − 1. The middle band of Ω² has its lower edge at E = 1 + 4k² and its upper edge at E = 4 + k²; these eigenvalues are taken as given.
-/

open Real

namespace MiddleBandEdgesAndAmplitudeOf

/-- The squared amplitude 2k²/(1 + k²) of the static polarization profile, in units of a/b, equals 1 − tk. -/
theorem squared_amplitude_eq_one_sub_tk (k A2 tk : ℝ) (hk : 0 < k) (eA2 : A2 = 2 * k ^ 2 / (1 + k ^ 2))
    (etk : tk = (1 - k ^ 2) / (1 + k ^ 2)) :
    A2 = 1 - tk := by
  subst etk eA2
  field_simp
  ring

/-- For the Lamé eigenvalue E = 1 + 4k², the squared frequency Ω² equals 3(1 − tk)/2. -/
theorem middle_band_lower_edge_eq (k tk : ℝ) (hk : 0 < k) (etk : tk = (1 - k ^ 2) / (1 + k ^ 2)) :
    (1 + 4 * k ^ 2) / (1 + k ^ 2) - 1 = 3 * (1 - tk) / 2 := by
  subst etk
  field_simp
  ring

/-- For the Lamé eigenvalue E = 4 + k², the squared frequency Ω² equals 3(1 + tk)/2. -/
theorem middle_band_upper_edge_eq (k tk : ℝ) (hk : 0 < k) (etk : tk = (1 - k ^ 2) / (1 + k ^ 2)) :
    (4 + k ^ 2) / (1 + k ^ 2) - 1 = 3 * (1 + tk) / 2 := by
  subst etk
  field_simp
  ring

end MiddleBandEdgesAndAmplitudeOf
